import Mathlib

/-!
# Extinction distance and the limiting integrated intensities in two-beam electron diffraction

Electrons of charge −ee, relativistic mass mm and wave number kk = 1/λ cross a non-absorbing crystal plate of thickness th at near-normal incidence. Their speed is v = 2π·hb·kk/mm, where hb is ħ. Only the direct beam and one diffracted beam are kept, in the potential V = 2·Vg·cos(2πg·r), with g in the plate's plane. Om is the cell volume, Fm = mm·ee·Om·Vg/(2π·hb²) the modulus of the structure factor (a length), and xis = π·Om·kk/Fm the extinction distance. All these scalars are positive.

With reduced thickness η = π·th/xis, the diffracted fraction integrated over the excitation error is πη/xis in the kinematic approximation. The dynamical result is (π/xis)·∫₀^η J₀(2x) dx, with J₀ the Bessel function of order zero. It approaches the kinematic value for η ≪ 1 and π/(2·xis) as η → ∞. These intensities are taken as given; the theorems are algebraic rewritings.
-/

open Real

namespace ExtinctionDistanceAndTheLimitingIntegrated

/-- The extinction distance π·Om·kk/Fm, with the structure factor modulus Fm = mm·ee·Om·Vg/(2π·hb²) written out, equals π·hb·v/(ee·Vg), where v = 2π·hb·kk/mm is the electron speed. -/
theorem extinction_distance_two_forms_agree (Om kk mm ee Vg hb : ℝ) (hOm : 0 < Om) (hkk : 0 < kk) (hmm : 0 < mm) (hee : 0 < ee)
    (hVg : 0 < Vg) (hhb : 0 < hb) :
    π * Om * kk / (mm * ee * Om * Vg / (2 * π * hb ^ 2)) = π * hb * (2 * π * hb * kk / mm) / (ee * Vg) := by
  field_simp

/-- With xis = π·Om·kk/Fm, the kinematic integrated intensity πη/xis, where η = π·th/xis, equals th·Fm²/(kk²·Om²). It is proportional to the thickness and to the squared modulus of the structure factor. -/
theorem kinematic_intensity_quadratic_in_structure_factor (Om kk th Fm xis : ℝ) (hOm : 0 < Om) (hkk : 0 < kk) (hth : 0 < th) (hFm : 0 < Fm)
    (exis : xis = π * Om * kk / Fm) :
    π * (π * th / xis) / xis = th * Fm ^ 2 / (kk ^ 2 * Om ^ 2) := by
  subst exis
  field_simp

/-- With xis = π·Om·kk/Fm, the thick-plate value π/(2·xis) of the dynamical integrated intensity equals Fm/(2·kk·Om). It is proportional to the first power of the modulus of the structure factor. -/
theorem thick_plate_intensity_linear_in_structure_factor (Om kk Fm xis : ℝ) (hOm : 0 < Om) (hkk : 0 < kk) (hFm : 0 < Fm)
    (exis : xis = π * Om * kk / Fm) :
    π / (2 * xis) = Fm / (2 * kk * Om) := by
  subst exis
  field_simp

end ExtinctionDistanceAndTheLimitingIntegrated
